import Mathlib

/-!
# Beam velocity and position in a lagging triangular ion-beam scan

An electrostatic scanner sweeps an ion beam across a wafer. A triangular command of period T drives it through a linear first-order amplifier with time constant u, and the motion has become periodic. The beam position is proportional to the plate voltage and is measured from the wafer centre. The command moves at constant speed v between reversals. The time t counts from the command's reversal at its left end, and the leg considered is the half-period that follows, on which the commanded position is −v·T/4 + v·t. The velocity of the beam along the scan axis at time t is w.
-/

open Real

namespace BeamVelocityAndPositionInA

/-- The beam velocity w = v·(1 − 2·exp(−t/u)/(1 + exp(−T/(2u)))) satisfies the first-order lag equation u·dw/dt + w = v. -/
theorem beam_velocity_satisfies_lag_equation (t u T v w : ℝ) (ht : 0 < t) (hu : 0 < u) (hT : 0 < T) (hv : 0 < v)
    (ew : w = v * (1 - 2 * exp ((-t) / u) / (1 + exp ((-T) / (2 * u))))) :
    u * deriv (fun t ↦ v * (1 - 2 * exp ((-t) / u) / (1 + exp ((-T) / (2 * u))))) t + w = v := by
  subst ew
  have hder : HasDerivAt (fun t ↦ v * (1 - 2 * exp ((-t) / u) / (1 + exp ((-T) / (2 * u))))) _ t :=
    (((((hasDerivAt_id' _).fun_neg.div_const u).exp.const_mul 2).div_const (1 + exp ((-T) / (2 * u)))).const_sub 1).const_mul v
  rw [hder.deriv]
  field_simp
  ring

/-- The time derivative of the beam position, written as the commanded position minus u times the beam velocity, is the beam velocity w. -/
theorem deriv_beam_position_eq_velocity (t u T v w : ℝ) (ht : 0 < t) (hu : 0 < u) (hT : 0 < T) (hv : 0 < v)
    (ew : w = v * (1 - 2 * exp ((-t) / u) / (1 + exp ((-T) / (2 * u))))) :
    deriv (fun t ↦ (-v) * T / 4 + v * t - u * (v * (1 - 2 * exp ((-t) / u) / (1 + exp ((-T) / (2 * u)))))) t = w := by
  subst ew
  have hder : HasDerivAt (fun t ↦ (-v) * T / 4 + v * t - u * (v * (1 - 2 * exp ((-t) / u) / (1 + exp ((-T) / (2 * u)))))) _ t :=
    (((hasDerivAt_id' _).const_mul v).const_add ((-v) * T / 4)).fun_sub (((((((hasDerivAt_id' _).fun_neg.div_const u).exp.const_mul 2).div_const (1 + exp ((-T) / (2 * u)))).const_sub 1).const_mul v).const_mul u)
  rw [hder.deriv]
  field_simp

end BeamVelocityAndPositionInA
